import Mathlib

/-!
# Photolysis beneath an eroding resist surface: steady profile and finite-cure exposure

A resist surface recedes at constant speed v in a plasma; z is the depth below the instantaneous surface and t the time since switch-on. Photons enter normally with constant flux Fl just inside the surface and attenuate as Fl·exp(−a·z), with constant absorption coefficient a and no reflection from below. Photosensitive groups are fixed in the material and lost only by first-order photolysis, with constant cross-section sg.

The unreacted fraction n is taken to obey ∂n/∂t − v·∂n/∂z = −sg·Fl·exp(−a·z)·n. The steady-state assumption sets ∂n/∂t = 0 at fixed z, and Ns denotes the steady profile exp(−K·exp(−a·z)), where K = sg·Fl/(a·v). For a finite cure, the accumulated exposure W = −ln n obeys ∂W/∂t − v·∂W/∂z = sg·Fl·exp(−a·z). In the theorems z, t, a, sg, Fl and v are positive.
-/

open Real

namespace PhotolysisBeneathAnErodingResistSurface

/-- The steady unreacted fraction Ns = exp(−K·exp(−a·z)), with K = sg·Fl/(a·v), satisfies v·dNs/dz = sg·Fl·exp(−a·z)·Ns. -/
theorem steady_profile_satisfies_steady_photolysis_equation (z a sg Fl v Ns : ℝ) (hz : 0 < z) (ha : 0 < a) (hsg : 0 < sg) (hFl : 0 < Fl) (hv : 0 < v)
    (eNs : Ns = exp ((-sg) * Fl / (a * v) * exp ((-a) * z))) :
    v * deriv (fun z ↦ exp ((-sg) * Fl / (a * v) * exp ((-a) * z))) z = sg * Fl * exp ((-a) * z) * Ns := by
  subst eNs
  have hder : HasDerivAt (fun z ↦ exp ((-sg) * Fl / (a * v) * exp ((-a) * z))) _ z :=
    (((hasDerivAt_id' _).const_mul (-a)).exp.const_mul ((-sg) * Fl / (a * v))).exp
  rw [hder.deriv]
  field_simp

/-- The finite-cure exposure W = K·exp(−a·z)·(1 − exp(−a·v·t)), with K = sg·Fl/(a·v), satisfies the transport equation ∂W/∂t − v·∂W/∂z = sg·Fl·exp(−a·z). -/
theorem finite_cure_exposure_satisfies_transport_equation (z t a sg Fl v : ℝ) (hz : 0 < z) (ht : 0 < t) (ha : 0 < a) (hsg : 0 < sg) (hFl : 0 < Fl)
    (hv : 0 < v) :
    deriv (fun t ↦ sg * Fl / (a * v) * exp ((-a) * z) * (1 - exp ((-a) * v * t))) t - v * deriv (fun z ↦ sg * Fl / (a * v) * exp ((-a) * z) * (1 - exp ((-a) * v * t))) z = sg * Fl * exp ((-a) * z) := by
  have hder1 : HasDerivAt (fun t ↦ sg * Fl / (a * v) * exp ((-a) * z) * (1 - exp ((-a) * v * t))) _ t :=
    (((hasDerivAt_id' _).const_mul ((-a) * v)).exp.const_sub 1).const_mul (sg * Fl / (a * v) * exp ((-a) * z))
  have hder2 : HasDerivAt (fun z ↦ sg * Fl / (a * v) * exp ((-a) * z) * (1 - exp ((-a) * v * t))) _ z :=
    (((hasDerivAt_id' _).const_mul (-a)).exp.const_mul (sg * Fl / (a * v))).mul_const (1 - exp ((-a) * v * t))
  rw [hder1.deriv, hder2.deriv]
  field_simp
  ring

end PhotolysisBeneathAnErodingResistSurface
